import Mathlib

/-!
# Two algebraic steps for the static structure factor of the ideal Fermi gas

Identical, non-interacting fermions at zero temperature, in the thermodynamic limit, fill a ball in k-space up to the Fermi wave number kf. Their static structure factor S₀ at a wave vector q of magnitude qv is one minus the fraction of this ball shared with a copy shifted by q. The symbol kv is the component of a wave vector k along q. The transverse components cancel in |k|² − |k − q|², the difference of the squared distances of k from the two centres. In three dimensions the overlap gives S₀ = (3x − x³)/2 for x = qv/(2·kf) < 1; this formula is taken as given here. The theorems are algebraic identities in the positive real numbers kv, qv and kf.
-/

open Real

namespace TwoAlgebraicStepsForTheStatic

/-- Along the direction of q, the squared distances of the point kv from the ball centres 0 and qv differ by kv² − (kv − qv)² = 2·qv·(kv − qv/2). -/
theorem squared_distance_difference_along_transfer (kv qv : ℝ) (hkv : 0 < kv) (hqv : 0 < qv) :
    kv ^ 2 - (kv - qv) ^ 2 = 2 * qv * (kv - qv / 2) := by
  ring

/-- With x = qv/(2·kf), the three-dimensional expression (3x − x³)/2 equals 3·qv/(4·kf) − qv³/(16·kf³). -/
theorem structure_factor_3d_cubic_in_wave_numbers (qv kf : ℝ) (hqv : 0 < qv) (hkf : 0 < kf) :
    (3 * (qv / (2 * kf)) - (qv / (2 * kf)) ^ 3) / 2 = 3 * qv / (4 * kf) - qv ^ 3 / (16 * kf ^ 3) := by
  ring

end TwoAlgebraicStepsForTheStatic
